import Mathlib

/-!
# Crystal-field polynomials of ranks 2, 4 and 6 in cube-axis coordinates

The crystal field on an octahedral site, such as a spinel B site, is a one-electron potential expanded in harmonic polynomials pₖᵐ of rank k and order m. The symbols p20, p40, p44, p60 and p64 stand for p₂⁰, p₄⁰, p₄⁴, p₆⁰ and p₆⁴. The hypotheses define them in the electron's Cartesian coordinates x, y, z, with r2 = r² = x² + y² + z².

In the rank-4 and rank-6 theorems, x, y, z lie along the cube axes, and the combinations are the polynomial counterparts of the cubic Stevens operators O₄⁰ + 5O₄⁴ and O₆⁰ − 21O₆⁴. In the rank-2 theorem they belong to the threefold frame, with x along [−1, −1, 2], y along [1, −1, 0] and z along [1, 1, 1]. There Xc, Yc, Zc are the coordinates of the same point along the cube axes.
-/

open Real

namespace CrystalFieldPolynomialsOfRanksAnd

/-- With x, y, z along the cube axes, the rank-4 combination p₄⁰ + 5p₄⁴ equals 20(x⁴ + y⁴ + z⁴) − 12r⁴, a form with full cubic symmetry. -/
theorem rank_four_cubic_combination_in_cube_axes (x y z r2 p40 p44 : ℝ) (er2 : r2 = x ^ 2 + y ^ 2 + z ^ 2)
    (ep40 : p40 = 35 * z ^ 4 - 30 * z ^ 2 * r2 + 3 * r2 ^ 2)
    (ep44 : p44 = x ^ 4 - 6 * x ^ 2 * y ^ 2 + y ^ 4) :
    p40 + 5 * p44 = 20 * (x ^ 4 + y ^ 4 + z ^ 4) - 12 * r2 ^ 2 := by
  subst ep44 ep40 er2
  ring

/-- With x, y, z along the cube axes, the rank-6 combination p₆⁰ − 21p₆⁴ equals 1848x²y²z² + 84(x⁴ + y⁴ + z⁴)r² − 68r⁶, a form with full cubic symmetry. -/
theorem rank_six_cubic_combination_in_cube_axes (x y z r2 p60 p44 p64 : ℝ) (er2 : r2 = x ^ 2 + y ^ 2 + z ^ 2)
    (ep60 : p60 = 231 * z ^ 6 - 315 * z ^ 4 * r2 + 105 * z ^ 2 * r2 ^ 2 - 5 * r2 ^ 3)
    (ep44 : p44 = x ^ 4 - 6 * x ^ 2 * y ^ 2 + y ^ 4) (ep64 : p64 = (11 * z ^ 2 - r2) * p44) :
    p60 - 21 * p64 = 1848 * x ^ 2 * y ^ 2 * z ^ 2 + 84 * (x ^ 4 + y ^ 4 + z ^ 4) * r2 - 68 * r2 ^ 3 := by
  subst ep64 ep44 ep60 er2
  ring

/-- With z along the threefold axis [111], the rank-2 polynomial p₂⁰ = 3z² − r² equals 2(Xc·Yc + Yc·Zc + Zc·Xc) in the coordinates along the cube axes. -/
theorem trigonal_rank_two_polynomial_in_cube_axes (x y z Xc Yc Zc r2 p20 : ℝ) (eXc : Xc = (-x) / √6 + y / √2 + z / √3)
    (eYc : Yc = (-x) / √6 - y / √2 + z / √3) (eZc : Zc = 2 * x / √6 + z / √3)
    (er2 : r2 = x ^ 2 + y ^ 2 + z ^ 2) (ep20 : p20 = 3 * z ^ 2 - r2) :
    2 * (Xc * Yc + Yc * Zc + Zc * Xc) = p20 := by
  subst ep20 er2 eZc eYc eXc
  grind

end CrystalFieldPolynomialsOfRanksAnd
